import Mathlib

/-!
# Strain of a released metal multilayer with strain-dependent interface stress

A multilayer of two alternating metals is taken off its substrate and stays flat, with zero total in-plane force. Layers and release are linearly elastic, and the equibiaxial in-plane strain is the same in both metals. Each period holds two interfaces with the same interface stress, linear in strain; the film's outer faces are neglected. On the substrate, z is the in-plane strain and p the total force per bilayer and per unit length of a cut normal to the layers, tension positive. k is the thickness-weighted biaxial modulus times the period, and q is the derivative of the interface stress of one interface with respect to in-plane strain. The free film then has the strain z − p/(k + 2q); with constant interface stress it would be z − p/k.
-/

open Real

namespace StrainOfAReleasedMetalMultilayer

/-- The strain of the free film minus the strain predicted with constant interface stress equals (p/k)·(2q/k)/(1 + 2q/k). Here p, q, k and z are all positive. -/
theorem free_strain_sub_constant_interface_stress_strain (k q p z : ℝ) (hk : 0 < k) (hq : 0 < q) (hp : 0 < p) (hz : 0 < z) :
    z - p / (k + 2 * q) - (z - p / k) = p / k * (2 * q / k) / (1 + 2 * q / k) := by
  field_simp
  ring

/-- The derivative of the free film's strain with respect to q, taken at q = 0 with k, p and z fixed and positive, is 2p/k². -/
theorem deriv_free_strain_at_constant_interface_stress (k p z : ℝ) (hk : 0 < k) (hp : 0 < p) (hz : 0 < z) (hne : k + 2 * 0 ≠ 0) :
    deriv (fun q ↦ z - p / (k + 2 * q)) 0 = 2 * p / k ^ 2 := by
  have hder : HasDerivAt (fun q ↦ z - p / (k + 2 * q)) _ 0 :=
    ((hasDerivAt_const _ p).fun_div (((hasDerivAt_id' _).const_mul 2).const_add k) (by positivity)).const_sub z
  rw [hder.deriv]
  ring

end StrainOfAReleasedMetalMultilayer
